import Mathlib

/-!
# Auger sputter profile of a thin Ta layer in Cu

A Ta sheet of zero width in Cu is sputtered non-preferentially while its Auger signal is recorded. A surface zone of length w is taken as fully mixed, and d ≤ w is the Ta volume per area of the sheet. The sputtered depth minus the depth of the sheet is u; the mixing zone reaches the sheet at u = −w. The escape depth q, measured along the surface normal, is the same in Ta and Cu. Before contact the signal grows exponentially with sputtered depth, with q as its growth length. Two signals from this range, relative to bulk Ta, are y1 and, deeper by g, y2, so that q = g/ln(y2/y1). The centroid of the whole profile, with the leading exponential continued to −∞, lies shallower than the sheet by Δ = (w + q)·exp(−w/q).
-/

open Real

namespace AugerSputterProfileOfAThin

/-- The Ta volume fraction X = (d/w)·exp(−(u + w)/w) satisfies the dilution equation w·dX/du = −X. -/
theorem mixing_zone_ta_fraction_satisfies_dilution_equation (w d u : ℝ) (hw : 0 < w) (hd : 0 < d) :
    w * deriv (fun u ↦ d / w * exp ((-(u + w)) / w)) u = (-d) / w * exp ((-(u + w)) / w) := by
  have hder : HasDerivAt (fun u ↦ d / w * exp ((-(u + w)) / w)) _ u :=
    (((hasDerivAt_id' _).add_const w).fun_neg.div_const w).exp.const_mul (d / w)
  rw [hder.deriv]
  field_simp

/-- For the escape depth q = g/ln(y2/y1), the derivative with respect to the deeper signal y2, multiplied by y2, is −q²/g. -/
theorem escape_depth_sensitivity_to_deeper_signal (y1 y2 g : ℝ) (hy1 : 0 < y1) (hy2 : 0 < y2) (hg : 0 < g) (hne : log (y2 / y1) ≠ 0) :
    y2 * deriv (fun y2 ↦ g / log (y2 / y1)) y2 = (-(g / log (y2 / y1)) ^ 2) / g := by
  have hder : HasDerivAt (fun y2 ↦ g / log (y2 / y1)) _ y2 :=
    (hasDerivAt_const _ g).fun_div (((hasDerivAt_id' _).div_const y1).log (by positivity)) hne
  rw [hder.deriv]
  field_simp
  ring

/-- For the escape depth q = g/ln(y2/y1), the derivative with respect to the shallower signal y1, multiplied by y1, is q²/g. -/
theorem escape_depth_sensitivity_to_shallower_signal (y1 y2 g : ℝ) (hy1 : 0 < y1) (hy2 : 0 < y2) (hg : 0 < g) (hne : log (y2 / y1) ≠ 0) :
    y1 * deriv (fun y1 ↦ g / log (y2 / y1)) y1 = (g / log (y2 / y1)) ^ 2 / g := by
  have hder : HasDerivAt (fun y1 ↦ g / log (y2 / y1)) _ y1 :=
    (hasDerivAt_const _ g).fun_div (((hasDerivAt_const _ y2).fun_div (hasDerivAt_id' _) (by positivity)).log (by positivity)) hne
  rw [hder.deriv]
  field_simp
  ring

/-- The derivative of the centroid shift Δ = (w + q)·exp(−w/q) with respect to the mixing length w is −(w/q)·exp(−w/q). -/
theorem centroid_shift_deriv_mixing_length (w q : ℝ) (hw : 0 < w) (hq : 0 < q) :
    deriv (fun w ↦ (w + q) * exp ((-w) / q)) w = (-(w / q)) * exp ((-w) / q) := by
  have hder : HasDerivAt (fun w ↦ (w + q) * exp ((-w) / q)) _ w :=
    ((hasDerivAt_id' _).add_const q).fun_mul ((hasDerivAt_id' _).fun_neg.div_const q).exp
  rw [hder.deriv]
  field_simp
  ring

/-- The derivative of the centroid shift Δ = (w + q)·exp(−w/q) with respect to the escape depth q is (1 + w/q + w²/q²)·exp(−w/q). -/
theorem centroid_shift_deriv_escape_depth (w q : ℝ) (hw : 0 < w) (hq : 0 < q) :
    deriv (fun q ↦ (w + q) * exp ((-w) / q)) q = (1 + w / q + w ^ 2 / q ^ 2) * exp ((-w) / q) := by
  have hder : HasDerivAt (fun q ↦ (w + q) * exp ((-w) / q)) _ q :=
    ((hasDerivAt_id' _).const_add w).fun_mul ((hasDerivAt_const _ (-w)).fun_div (hasDerivAt_id' _) (by positivity)).exp
  rw [hder.deriv]
  field_simp
  ring

end AugerSputterProfileOfAThin
